import Mathlib

/-!
# Second-order ferroelectric transition: free energy and permittivity ratio

A homogeneous, single-domain ferroelectric layer has a second-order transition at the temperature Tc. At zero field, its free energy per volume, measured from that of the unpolarised state, is ½·al·(T − Tc)·p² + ¼·be·p⁴. Here T is the absolute temperature, p the ferroelectric polarisation, taken as positive, and al and be are positive constants.

The temperature distance from Tc is th: below Tc in the free energy, so that th = Tc − T, and on either side in the permittivity ratio. The small-signal ferroelectric susceptibility at constant temperature is taken as cc/th above Tc and cc/(2·th) below it, where cc is the Curie constant. The relative permittivity is the sum of this susceptibility and the temperature-independent background permittivity eb, which is likewise relative.
-/

open Real

namespace SecondOrderFerroelectricTransitionFreeEnergy

/-- Below the transition and at zero field, the free energy per volume relative to the unpolarised state equals be/4 times the square of p² − al·th/be, minus the constant al²·th²/(4·be). -/
theorem free_energy_below_transition_eq_completed_square (al be p th : ℝ) (hal : 0 < al) (hbe : 0 < be) (hp : 0 < p) (hth : 0 < th) :
    (-al) * th * p ^ 2 / 2 + be * p ^ 4 / 4 = be / 4 * (p ^ 2 - al * th / be) ^ 2 - al ^ 2 * th ^ 2 / (4 * be) := by
  field_simp
  ring

/-- At equal temperature distances from the transition, the ratio of the relative permittivity above it to that below it equals 2 minus the background's fraction of the permittivity below. -/
theorem permittivity_ratio_eq_two_sub_background_fraction (th eb cc : ℝ) (hth : 0 < th) (heb : 0 < eb) (hcc : 0 < cc) :
    (eb + cc / th) / (eb + cc / (2 * th)) = 2 - eb / (eb + cc / (2 * th)) := by
  field_simp
  ring

end SecondOrderFerroelectricTransitionFreeEnergy
